import Mathlib

/-!
# Coverage and reactive exposure in first-order activated chemisorption

A wafer area with n equivalent, independent, initially free sites per unit area receives a constant precursor flux Φ during a pulse of length t at constant temperature T. Each site reacts once and irreversibly. A molecule striking a free site reacts with probability s₀·exp(−E/(k_B·T)), where k_B is Boltzmann's constant; the barrier E and s₀ are independent of temperature and coverage. The prefactor ν = s₀Φ/n is held fixed as temperature varies.

In the first theorem, k = ν·exp(−E/(k_B·T)) is the rate constant, u is the time since the pulse began, and 1 − exp(−k·u) is the coverage θ, the fraction of reacted sites.

In the second theorem, u is instead the absolute temperature, p = ν·t, and q = E/k_B. Thus p·exp(−q/u) is the reactive exposure, the rate constant times the pulse length.
-/

open Real

namespace CoverageAndReactiveExposureInFirst

/-- For a positive rate constant k and a positive time u, the coverage θ = 1 − exp(−k·u) satisfies dθ/du = k·(1 − θ): it grows at k times the fraction of free sites. -/
theorem coverage_satisfies_first_order_rate_law (k u : ℝ) (hk : 0 < k) (hu : 0 < u) :
    deriv (fun u ↦ 1 - exp ((-k) * u)) u = k * (1 - (1 - exp ((-k) * u))) := by
  have hder : HasDerivAt (fun u ↦ 1 - exp ((-k) * u)) _ u :=
    ((hasDerivAt_id' _).const_mul (-k)).exp.const_sub 1
  rw [hder.deriv]
  ring

/-- For positive p, q and temperature u, the derivative of the reactive exposure p·exp(−q/u) with respect to temperature, at fixed p and q, equals q/u² times the exposure. -/
theorem temperature_derivative_of_reactive_exposure (u p q : ℝ) (hu : 0 < u) (hp : 0 < p) (hq : 0 < q) :
    deriv (fun u ↦ p * exp ((-q) / u)) u = q / u ^ 2 * p * exp ((-q) / u) := by
  have hder : HasDerivAt (fun u ↦ p * exp ((-q) / u)) _ u :=
    ((hasDerivAt_const _ (-q)).fun_div (hasDerivAt_id' _) (by positivity)).exp.const_mul p
  rw [hder.deriv]
  ring

end CoverageAndReactiveExposureInFirst
